import Mathlib

/-!
# Nucleation barrier and critical atom number at an inert electrode

A metal nucleus is electrodeposited as a spherical cap on a flat, inert electrode. Interfacial tensions are isotropic and independent of cap size; elastic energy and line tension are neglected. The cap is cut from a sphere of radius r, and cc is the cosine of its contact angle, measured through the nucleus and given by Young's equation.

The driving energy per atom is x = ze|η|, with ion charge number z, elementary charge e and overpotential η. W is the volume per atom and ff the wetting factor (1 − cc)²(2 + cc)/4. The nucleus–electrolyte tension is g when constant; otherwise it is gx = g(1 + kx), where g is its value extrapolated to x = 0 and k its slope in x divided by g. The barrier is the maximum work of formation over the atom number, reached at Ns atoms for constant tension and at Nx atoms for tension gx.
-/

open Real

namespace NucleationBarrierAndCriticalAtomNumber

/-- The curved area of the cap minus cc times its base area equals the area of the full sphere times the wetting factor. -/
theorem cap_area_balance_eq_sphere_area_mul_wetting_factor (r cc : ℝ) (hr : 0 < r) (hcc : 0 < cc) :
    π * r ^ 2 * (2 * (1 - cc) - cc * (1 - cc ^ 2)) = 4 * π * r ^ 2 * (1 - cc) ^ 2 * (2 + cc) / 4 := by
  ring

/-- For constant tension, the negative derivative of the nucleation barrier with respect to the driving energy per atom equals the number of atoms in the critical nucleus. -/
theorem neg_barrier_slope_eq_critical_atom_number (x g W ff Ns : ℝ) (hx : 0 < x) (hg : 0 < g) (hW : 0 < W) (hff : 0 < ff)
    (eNs : Ns = 32 * π * g ^ 3 * W ^ 2 * ff / (3 * x ^ 3)) :
    -deriv (fun x ↦ 16 * π * g ^ 3 * W ^ 2 * ff / (3 * x ^ 2)) x = Ns := by
  subst eNs
  have hder : HasDerivAt (fun x ↦ 16 * π * g ^ 3 * W ^ 2 * ff / (3 * x ^ 2)) _ x :=
    (hasDerivAt_const _ (16 * π * g ^ 3 * W ^ 2 * ff)).fun_div (((hasDerivAt_id' _).fun_pow 2).const_mul 3) (by positivity)
  rw [hder.deriv]
  field_simp
  ring

/-- If the nucleus–electrolyte tension rises linearly with the driving energy at constant wetting factor, the negative derivative of the barrier with respect to the driving energy equals the critical atom number times 1 − (3x/2)·k/(1 + kx). -/
theorem neg_barrier_slope_of_linearly_rising_tension (x g W ff k gx Nx : ℝ) (hx : 0 < x) (hg : 0 < g) (hW : 0 < W) (hff : 0 < ff) (hk : 0 < k)
    (egx : gx = g * (1 + k * x)) (eNx : Nx = 32 * π * gx ^ 3 * W ^ 2 * ff / (3 * x ^ 3)) :
    -deriv (fun x ↦ 16 * π * (g * (1 + k * x)) ^ 3 * W ^ 2 * ff / (3 * x ^ 2)) x = Nx * (1 - 3 * x / 2 * k / (1 + k * x)) := by
  subst eNx egx
  have hder : HasDerivAt (fun x ↦ 16 * π * (g * (1 + k * x)) ^ 3 * W ^ 2 * ff / (3 * x ^ 2)) _ x :=
    ((((((((hasDerivAt_id' _).const_mul k).const_add 1).const_mul g).fun_pow 3).const_mul (16 * π)).mul_const (W ^ 2)).mul_const ff).fun_div (((hasDerivAt_id' _).fun_pow 2).const_mul 3) (by positivity)
  rw [hder.deriv]
  field_simp
  ring

end NucleationBarrierAndCriticalAtomNumber
